import Mathlib

/-!
# Maximum output power of a resonant-tunnelling oscillator with a cubic characteristic

A resonant-tunnelling diode with an instantaneous cubic characteristic, biased midway between peak and valley, drives a parallel LC resonator with load conductance G. DI and DV are the current drop and voltage rise from peak to valley. At voltage deviation v the current deviation is i = −a·v+b·v³, with a = 3·DI/(2·DV), b = 2·DI/DV³ (also written aa, bb). Am is the amplitude of a sinusoidal v, jj the inductor current deviation towards the diode, and y = G/a.

In time tau = t/√(LC), x = v/√((a−G)/(3b)) obeys van der Pol's equation with small parameter m = (a−G)√(L/C); in the last theorem m instead means its value at G = a/2. With x = r·cos(th) and dx/dtau = −r·sin(th), rp and php are the tau-derivatives of r and th−tau. usol is r² in the averaged motion; r0 is the initial r.
-/

open Real

namespace MaximumOutputPowerOfAResonant

/-- At the peak, v = −DV/2, the current deviation of the cubic characteristic equals aa·DV/3. -/
theorem current_deviation_at_peak (DI DV aa : ℝ) (hDI : 0 < DI) (hDV : 0 < DV) (eaa : aa = 3 * DI / (2 * DV)) :
    (-(3 * DI / (2 * DV))) * ((-DV) / 2) + 2 * DI / DV ^ 3 * ((-DV) / 2) ^ 3 = aa * DV / 3 := by
  subst eaa
  field_simp
  ring

/-- With the coefficients a = 3·DI/(2·DV) and b = 2·DI/DV³, the current at the peak, v = −DV/2, exceeds that at the valley, v = DV/2, by DI. -/
theorem peak_to_valley_current_drop (DI DV : ℝ) (hDI : 0 < DI) (hDV : 0 < DV) :
    (-(3 * DI / (2 * DV))) * ((-DV) / 2) + 2 * DI / DV ^ 3 * ((-DV) / 2) ^ 3 - ((-(3 * DI / (2 * DV))) * (DV / 2) + 2 * DI / DV ^ 3 * (DV / 2) ^ 3) = DI := by
  field_simp
  ring

/-- The diode's negative conductance at the fundamental frequency, aa − (3/4)·bb·Am², equals aa·(1 − Am²/DV²). -/
theorem negative_conductance_in_terms_of_peak_valley_voltage (DI DV Am aa bb : ℝ) (hDI : 0 < DI) (hDV : 0 < DV) (hAm : 0 < Am)
    (eaa : aa = 3 * DI / (2 * DV)) (ebb : bb = 2 * DI / DV ^ 3) :
    aa - 3 * bb * Am ^ 2 / 4 = aa * (1 - Am ^ 2 / DV ^ 2) := by
  subst ebb eaa
  ring

/-- The mean power a·Am²/2 − 3b·Am⁴/8 that the diode gives up at sinusoidal amplitude Am equals a²/(6b) minus (3b/8)·(Am² − 2a/(3b))². -/
theorem diode_power_completed_square (a b Am : ℝ) (ha : 0 < a) (hb : 0 < b) (hAm : 0 < Am) :
    a * Am ^ 2 / 2 - 3 * b * Am ^ 4 / 8 = a ^ 2 / (6 * b) - 3 * b / 8 * (Am ^ 2 - 2 * a / (3 * b)) ^ 2 := by
  field_simp
  ring

/-- For positive v and jj, the rate of change of the energy C·v²/2 + L·jj²/2, written with the circuit expressions jj − G·v − i for C·dv/dt and −v for L·djj/dt, equals (a − G)·v² − b·v⁴. -/
theorem resonator_energy_rate (v a b G jj : ℝ) (hv : 0 < v) (ha : 0 < a) (hb : 0 < b) (hG : 0 < G) (hjj : 0 < jj) :
    v * (jj - G * v - ((-a) * v + b * v ^ 3)) + jj * (-v) = (a - G) * v ^ 2 - b * v ^ 4 := by
  ring

/-- For positive th, m and r, the amplitude rate rp = m·r·(1 − r²·cos²th)·sin²th and the phase rate php = m·(1 − r²·cos²th)·sin th·cos th satisfy the consistency condition rp·cos th = r·php·sin th. -/
theorem amplitude_and_phase_rates_satisfy_consistency_condition (th m r php rp : ℝ) (hth : 0 < th) (hm : 0 < m) (hr : 0 < r)
    (ephp : php = m * (1 - r ^ 2 * (cos th) ^ 2) * sin th * cos th)
    (erp : rp = m * r * (1 - r ^ 2 * (cos th) ^ 2) * (sin th) ^ 2) :
    rp * cos th = r * php * sin th := by
  subst erp ephp
  ring

/-- The expression 4·(aa − G)/(3·bb) for the squared steady voltage amplitude equals DV²·(1 − G/aa). -/
theorem steady_amplitude_squared_in_terms_of_peak_valley_voltage (G DI DV aa bb : ℝ) (hG : 0 < G) (hDI : 0 < DI) (hDV : 0 < DV)
    (eaa : aa = 3 * DI / (2 * DV)) (ebb : bb = 2 * DI / DV ^ 3) :
    4 * (aa - G) / (3 * bb) = DV ^ 2 * (1 - G / aa) := by
  subst ebb eaa
  field_simp
  ring

/-- At positive tau where its denominator is nonzero, usol = 4/(1 + (4/r0² − 1)·exp(−m·tau)) satisfies the logistic equation d(usol)/dtau = m·usol·(1 − usol/4). -/
theorem squared_amplitude_solves_logistic_equation (m r0 tau usol : ℝ) (hm : 0 < m) (hr0 : 0 < r0) (htau : 0 < tau)
    (hne : 1 + (4 / r0 ^ 2 - 1) * exp ((-m) * tau) ≠ 0)
    (eusol : usol = 4 / (1 + (4 / r0 ^ 2 - 1) * exp ((-m) * tau))) :
    deriv (fun tau ↦ 4 / (1 + (4 / r0 ^ 2 - 1) * exp ((-m) * tau))) tau = m * usol * (1 - usol / 4) := by
  subst eusol
  have hder : HasDerivAt (fun tau ↦ 4 / (1 + (4 / r0 ^ 2 - 1) * exp ((-m) * tau))) _ tau :=
    (hasDerivAt_const _ 4).fun_div ((((hasDerivAt_id' _).const_mul (-m)).exp.const_mul (4 / r0 ^ 2 - 1)).const_add 1) hne
  rw [hder.deriv]
  grind

/-- For the load G = y·aa, the mean load power, G/2 times the squared steady amplitude 4·(aa − G)/(3·bb), equals (3/4)·DI·DV·y·(1 − y). -/
theorem load_power_in_terms_of_load_ratio (DI DV y aa bb : ℝ) (hDI : 0 < DI) (hDV : 0 < DV) (hy : 0 < y)
    (eaa : aa = 3 * DI / (2 * DV)) (ebb : bb = 2 * DI / DV ^ 3) :
    y * aa / 2 * 4 * (aa - y * aa) / (3 * bb) = 3 * DI * DV * y * (1 - y) / 4 := by
  subst ebb eaa
  field_simp
  ring

/-- The expression aa²/(6·bb) for the greatest power at sinusoidal voltage equals (3/16)·DI·DV. -/
theorem maximum_power_expression_eq_three_sixteenths (DI DV aa bb : ℝ) (hDI : 0 < DI) (hDV : 0 < DV) (eaa : aa = 3 * DI / (2 * DV))
    (ebb : bb = 2 * DI / DV ^ 3) :
    aa ^ 2 / (6 * bb) = 3 * DI * DV / 16 := by
  subst ebb eaa
  field_simp
  ring

/-- The load power (3/4)·DI·DV·y·(1 − y), divided by (3/16)·DI·DV, equals 1 − (2y − 1)². -/
theorem load_power_relative_to_maximum (DI DV y : ℝ) (hDI : 0 < DI) (hDV : 0 < DV) (hy : 0 < y) :
    3 * DI * DV * y * (1 - y) / 4 / (3 * DI * DV / 16) = 1 - (2 * y - 1) ^ 2 := by
  field_simp
  ring

/-- Here m is the van der Pol parameter at G = a/2, so that the parameter at load ratio y is 2m·(1 − y). The relative load power 4y·(1 − y), multiplied by the second-order correction factor 1 + (2m·(1 − y))²/32, equals 4y·(1 − y) + m²·y·(1 − y)³/2. -/
theorem relative_load_power_with_harmonic_correction (m y : ℝ) (hm : 0 < m) (hy : 0 < y) :
    4 * y * (1 - y) * (1 + (2 * m * (1 - y)) ^ 2 / 32) = 4 * y * (1 - y) + m ^ 2 * y * (1 - y) ^ 3 / 2 := by
  ring

end MaximumOutputPowerOfAResonant
